import Mathlib

/-!
# RKKY interaction between two localized spins in a free-electron band

Localized spins couple with exchange constant J (jj) to the spin density of free electrons of mass mm and Fermi wave number kf at zero temperature; hq is ħ. The Fermi-level density of states per spin and volume is N(0) = mm·kf/(2π²hq²), also written nn. To second order in J, two spins at distance r interact as K S₁·S₂, with K = −J²B and B = (2mm/hq²)·I/(4π⁴r²). The momentum integral I = π(sin x − x cos x)/(16r²), where x = 2·kf·r, is taken as given. Fx is the range function F(x) = (sin x − x cos x)/x⁴.

The prefactor is checked with a uniform density n of parallel classical spins of length S, using ∫₀^∞ x²F dx = 1. They split the spin bands by h = JnS; transferring an electron density δ between the bands changes the energy per volume by δ²/N(0) − hδ.
-/

open Real

namespace RkkyInteractionBetweenTwoLocalizedSpins

/-- With the value of the momentum integral I inserted, B = (2mm/hq²)·I/(4π⁴r²) equals N(0)·(kf³/π)·F(2·kf·r), where N(0) = mm·kf/(2π²hq²). -/
theorem pair_kernel_eq_dos_mul_range_function (r kf mm hq : ℝ) (hr : 0 < r) (hkf : 0 < kf) (hmm : 0 < mm) (hhq : 0 < hq) :
    2 * mm / hq ^ 2 / (4 * π ^ 4 * r ^ 2) * π / (16 * r ^ 2) * (sin (2 * kf * r) - 2 * kf * r * cos (2 * kf * r)) = mm * kf / (2 * π ^ 2 * hq ^ 2) * kf ^ 3 / π * (sin (2 * kf * r) - 2 * kf * r * cos (2 * kf * r)) / (2 * kf * r) ^ 4 := by
  field_simp
  ring

/-- For x > 0, the scaled range function x³F(x) differs from −cos x by exactly sin x/x. -/
theorem scaled_range_function_add_cos_eq_sin_div (x Fx : ℝ) (hx : 0 < x) (eFx : Fx = (sin x - x * cos x) / x ^ 4) :
    x ^ 3 * Fx + cos x = sin x / x := by
  subst eFx
  field_simp
  ring

/-- For x > 0, the derivative of −sin x/x with respect to x is x²F(x). -/
theorem deriv_neg_sin_div_eq_sq_mul_range_function (x Fx : ℝ) (hx : 0 < x) (eFx : Fx = (sin x - x * cos x) / x ^ 4) :
    deriv (fun x ↦ (-sin x) / x) x = x ^ 2 * Fx := by
  subst eFx
  have hder : HasDerivAt (fun x ↦ (-sin x) / x) _ x :=
    (hasDerivAt_id' _).sin.fun_neg.fun_div (hasDerivAt_id' _) (by positivity)
  rw [hder.deriv]
  field_simp
  ring

/-- For nS = 1, so that h = J, the expression ½·(−J²N(0)kf³/π)·4π/(2kf)³ for the pair energy per volume of uniform parallel spins equals the band energy δ²/N(0) − hδ evaluated at δ = N(0)h/2. -/
theorem uniform_pair_energy_eq_band_polarization_energy (kf jj nn : ℝ) (hkf : 0 < kf) (hjj : 0 < jj) (hnn : 0 < nn) :
    1 / 2 * ((-jj ^ 2) * nn * kf ^ 3 / π) * 4 * π / (2 * kf) ^ 3 = (jj * nn / 2) ^ 2 / nn - jj * (jj * nn / 2) := by
  field_simp
  ring

end RkkyInteractionBetweenTwoLocalizedSpins
